import Mathlib

/-!
# Screening of a voltage step by mobile H⁺ between blocking electrodes

A dielectric film of permittivity ee lies between blocking plane electrodes at x = ±Lg/2, so Lg is the full gap. It contains an ideal dilute solution of H⁺ with diffusion coefficient Dd and a fixed uniform countercharge. At time t = 0 the left electrode is raised to a small voltage Vv above the right one, and transport is linearised. The screening length is lm = √(ee·kT/(q²n)), with thermal energy kT, elementary charge q and mean ion density n. The conductivity is σ = ee·Dd/lm².

Let P be the ionic charge per unit area that has crossed the plane x towards the right since the step; the net charge density is −∂P/∂x. Pin is the uniform interior value of P for thin screening layers (lm ≪ Lg). The model's expressions for the final P and for Pin are taken as given. All variables in the theorems are positive.
-/

open Real

namespace ScreeningOfAVoltageStepBy

/-- For the final profile P(x) = ee·Vv/(2·lm·tanh(Lg/(2·lm)))·[1 − cosh(x/lm)/cosh(Lg/(2·lm))], the charge density −dP/dx at x > 0 equals ee·Vv/(2·lm²)·sinh(x/lm)/sinh(Lg/(2·lm)). -/
theorem final_charge_density_is_sinh_profile (x lm Lg ee Vv : ℝ) (hx : 0 < x) (hlm : 0 < lm) (hLg : 0 < Lg) (hee : 0 < ee)
    (hVv : 0 < Vv) :
    -deriv (fun x ↦ ee * Vv / (2 * lm * tanh (Lg / (2 * lm))) * (1 - cosh (x / lm) / cosh (Lg / (2 * lm)))) x = ee * Vv / (2 * lm ^ 2) * sinh (x / lm) / sinh (Lg / (2 * lm)) := by
  have hder : HasDerivAt (fun x ↦ ee * Vv / (2 * lm * tanh (Lg / (2 * lm))) * (1 - cosh (x / lm) / cosh (Lg / (2 * lm)))) _ x :=
    ((((hasDerivAt_id' _).div_const lm).cosh.div_const (cosh (Lg / (2 * lm)))).const_sub 1).const_mul (ee * Vv / (2 * lm * tanh (Lg / (2 * lm))))
  rw [hder.deriv]
  rw [Real.tanh_eq_sinh_div_cosh]
  field_simp

/-- For t > 0, the charge per unit area Pin = ee·Vv/(2·lm)·[1 − exp(−t/τ)], with τ = lm·Lg/(2·Dd), satisfies the resistor–capacitor equation (Lg/σ)·dPin/dt + 2·lm·Pin/ee = Vv. The ohmic drop across the film and the drops across the two screening layers add up to the applied voltage. -/
theorem exponential_layer_charging_satisfies_rc_equation (t lm Lg Dd ee Vv Pin : ℝ) (ht : 0 < t) (hlm : 0 < lm) (hLg : 0 < Lg) (hDd : 0 < Dd)
    (hee : 0 < ee) (hVv : 0 < Vv)
    (ePin : Pin = ee * Vv / (2 * lm) * (1 - exp ((-2) * Dd * t / (lm * Lg)))) :
    Lg * lm ^ 2 / (ee * Dd) * deriv (fun t ↦ ee * Vv / (2 * lm) * (1 - exp ((-2) * Dd * t / (lm * Lg)))) t + 2 * lm * Pin / ee = Vv := by
  subst ePin
  have hder : HasDerivAt (fun t ↦ ee * Vv / (2 * lm) * (1 - exp ((-2) * Dd * t / (lm * Lg)))) _ t :=
    ((((hasDerivAt_id' _).const_mul ((-2) * Dd)).div_const (lm * Lg)).exp.const_sub 1).const_mul (ee * Vv / (2 * lm))
  rw [hder.deriv]
  field_simp
  ring

end ScreeningOfAVoltageStepBy
